import Mathlib

/-!
# Dopant diffusion from a well-mixed polysilicon film: Laplace-domain identities

A well-mixed polysilicon film of thickness hh, sealed on its outer face and with initial dopant concentration C₀, feeds a semi-infinite, initially undoped silicon crystal of constant diffusivity DD. The interface stores no dopant and is in local equilibrium: the film concentration is mm times the crystal's interface concentration. LL = mm·hh is the equivalent crystal thickness of the film.

With Laplace variable sv and qq = √(sv/DD), so that sv = DD·qq², the transformed crystal concentration at depth y is A·exp(−qq·y), where A = C₀·hh/(DD·qq·(1 + LL·qq)). The transformed film concentration is mm·A.

If the film instead has a finite diffusivity Dₚ, with pp = √(sv/Dₚ), the amplitude is A_f = C₀/(sv·(mm + pp/(qq·tanh(pp·hh)))). The theorems are algebraic identities for these amplitudes, with all variables real and positive.
-/

open Real

namespace DopantDiffusionFromAWellMixed

/-- For C₀ = 1, the amplitude A satisfies the transformed film balance hh·(sv·mm·A − 1) = −DD·qq·A, with sv = DD·qq². The left side is the transformed rate of change of the film's dopant content, and the right side is minus the transformed flux into the crystal. -/
theorem amplitude_satisfies_transformed_film_balance (DD mm hh qq : ℝ) (hDD : 0 < DD) (hmm : 0 < mm) (hhh : 0 < hh) (hqq : 0 < qq) :
    hh * (DD * qq ^ 2 * mm * hh / (DD * qq * (1 + mm * hh * qq)) - 1) = (-DD) * qq * hh / (DD * qq * (1 + mm * hh * qq)) := by
  field_simp
  ring

/-- Per unit initial dose C₀·hh, the transformed dose in the crystal, A/qq, and that in the film, LL·A, add up to 1/(DD·qq²) = 1/sv, the Laplace transform of the constant 1. -/
theorem transformed_total_dose_equals_transform_of_constant (LL DD qq : ℝ) (hLL : 0 < LL) (hDD : 0 < DD) (hqq : 0 < qq) :
    (1 / qq + LL) / (DD * qq * (1 + LL * qq)) = 1 / (DD * qq ^ 2) := by
  field_simp

/-- The relative deviation A/A_f − 1 of the well-mixed amplitude from the amplitude for a film of finite diffusivity equals (pp·hh·coth(pp·hh) − 1)/(1 + mm·hh·qq). -/
theorem relative_deviation_of_well_mixed_amplitude (sv mm hh pp qq : ℝ) (hsv : 0 < sv) (hmm : 0 < mm) (hhh : 0 < hh) (hpp : 0 < pp)
    (hqq : 0 < qq) :
    hh * qq / (sv * (1 + mm * hh * qq)) * sv * (mm + pp / (qq * tanh (pp * hh))) - 1 = (pp * hh / tanh (pp * hh) - 1) / (1 + mm * hh * qq) := by
  field_simp
  ring

end DopantDiffusionFromAWellMixed
